import Mathlib

/-!
# Entanglement concentration: the 1/n term of the mean yield

Alice and Bob share n copies of √q|00⟩ + √p|11⟩, with q = 1 − p. Alice measures the number k of ones in her string, leaving a maximally entangled state of rank C(n,k) = n!/(k!(n−k)!). The mean yield is ⟨ln C(n,k)⟩/ln 2 Bell pairs, averaged over the binomial distribution of k. For large n at fixed p, Stirling's series for ln k! is expanded about the mean μ = np, using the second, third and fourth central moments μq, μq(q−p) and 3μ²q² + O(μ). The series and moments are taken as given; the theorems combine the terms of order 1/n. In them, u is p, so 1 − u is q and 1 − 2u is q − p, and x is the number of copies n.
-/

open Real

namespace EntanglementConcentrationTheNTermOf

/-- The contributions to the coefficient of 1/μ in ⟨ln k!⟩, namely 1/12 from Stirling's series and −q/4, −q(q−p)/6 and q²/4 from the second, third and fourth central moments, add up to (1 − q − q²)/12. -/
theorem mean_log_factorial_coefficient_sum (u : ℝ) (hu : 0 < u) :
    1 / 12 - (1 - u) / 4 - (1 - u) * (1 - 2 * u) / 6 + (1 - u) ^ 2 / 4 = (1 - (1 - u) - (1 - u) ^ 2) / 12 := by
  ring

/-- Subtracting the 1/n terms of ⟨ln k!⟩ and ⟨ln (n−k)!⟩, which are (1 − q − q²)/(12np) and (1 − p − p²)/(12nq), from the term 1/(12n) of ln n! leaves (q − p)²/(12npq). -/
theorem mean_yield_inverse_n_terms_combine (x u : ℝ) (hx : 0 < x) (hu : 0 < u) (hne : 12 * x * (1 - u) ≠ 0)
    (hne1 : 12 * x * u * (1 - u) ≠ 0) :
    1 / (12 * x) - (1 - (1 - u) - (1 - u) ^ 2) / (12 * x * u) - (1 - u - u ^ 2) / (12 * x * (1 - u)) = (1 - 2 * u) ^ 2 / (12 * x * u * (1 - u)) := by
  grind

end EntanglementConcentrationTheNTermOf
